import Mathlib

/-!
# Bond disorder in the E model of dielectric breakdown

Bonds in a dielectric film break at the rate k = k₀·exp(−β(h − μE)), with β = 1/(k_B·T), field E and constant k₀. The enthalpy h and dipole μ are independent Gaussians with means Hs, ps and standard deviations wH, wp. With b = β and fa = E, averaging gives ln(⟨k⟩/k₀) = −b(Hs − ps·fa) + b²(wH² + fa²·wp²)/2. A single-barrier model k_fit = k*·exp(−β(H* − p*E)) matches the value and both first derivatives of ln⟨k⟩ at β = bs, E = fb.

In the square completion, y is a Gaussian variable with mean mx and standard deviation wx, weighted by exp(ax·y). In the temperature derivative of the apparent activation energy −∂ln⟨k⟩/∂β, x is the temperature, b is instead Boltzmann's constant, and Hs and wx are the mean and standard deviation of the barrier h − μE.
-/

open Real

namespace BondDisorderInTheEModel

/-- Adding ax·y to the exponent of a Gaussian with mean mx and width wx gives the exponent of a Gaussian with the same width and mean mx + ax·wx², plus the constant ax·mx + ax²·wx²/2. -/
theorem weighted_gaussian_exponent_complete_square (y mx ax wx : ℝ) (hwx : 0 < wx) :
    ax * y - (y - mx) ^ 2 / (2 * wx ^ 2) = ax * mx + ax ^ 2 * wx ^ 2 / 2 - (y - mx - ax * wx ^ 2) ^ 2 / (2 * wx ^ 2) := by
  field_simp
  ring

/-- At fixed temperature, the derivative of the expression for ln(⟨k⟩/k₀) with respect to the field fa, which is the field acceleration factor, equals b·ps + b²·fa·wp². -/
theorem field_derivative_of_log_mean_rate (b fa Hs ps wH wp : ℝ) (hb : 0 < b) (hfa : 0 < fa) (hHs : 0 < Hs) (hps : 0 < ps)
    (hwH : 0 < wH) (hwp : 0 < wp) :
    deriv (fun fa ↦ (-b) * (Hs - ps * fa) + b ^ 2 * (wH ^ 2 + fa ^ 2 * wp ^ 2) / 2) fa = b * ps + b ^ 2 * fa * wp ^ 2 := by
  have hder : HasDerivAt (fun fa ↦ (-b) * (Hs - ps * fa) + b ^ 2 * (wH ^ 2 + fa ^ 2 * wp ^ 2) / 2) _ fa :=
    ((((hasDerivAt_id' _).const_mul ps).const_sub Hs).const_mul (-b)).fun_add ((((((hasDerivAt_id' _).fun_pow 2).mul_const (wp ^ 2)).const_add (wH ^ 2)).const_mul (b ^ 2)).div_const 2)
  rw [hder.deriv]
  ring

/-- At fixed field, the apparent activation energy Hs − wx²/(b·x) has the derivative wx²/(b·x²) with respect to the temperature x. Here b is Boltzmann's constant, Hs the mean barrier and wx² the variance of the barrier. -/
theorem temperature_derivative_of_apparent_activation_energy (wx b Hs x : ℝ) (hwx : 0 < wx) (hb : 0 < b) (hHs : 0 < Hs) (hx : 0 < x) :
    deriv (fun x ↦ Hs - wx ^ 2 / (b * x)) x = wx ^ 2 / (b * x ^ 2) := by
  have hder : HasDerivAt (fun x ↦ Hs - wx ^ 2 / (b * x)) _ x :=
    ((hasDerivAt_const _ (wx ^ 2)).fun_div ((hasDerivAt_id' _).const_mul b) (by positivity)).const_sub Hs
  rw [hder.deriv]
  field_simp
  ring

/-- For the single-barrier model with ln(k*/k₀) = −bs²(wH² + fb²·wp²)/2, H* = Hs − bs·wH² and p* = ps + bs·fb·wp², the difference ln⟨k⟩ − ln k_fit at (b, fa) equals half the sum of the enthalpy term wH²(b − bs)² and the dipole term wp²(b·fa − bs·fb)². -/
theorem matched_model_log_rate_error_eq_sum_of_squares (b bs fa fb Hs ps wH wp : ℝ) (hb : 0 < b) (hbs : 0 < bs) (hfa : 0 < fa) (hfb : 0 < fb)
    (hHs : 0 < Hs) (hps : 0 < ps) (hwH : 0 < wH) (hwp : 0 < wp) :
    (-b) * (Hs - ps * fa) + b ^ 2 * (wH ^ 2 + fa ^ 2 * wp ^ 2) / 2 + bs ^ 2 * (wH ^ 2 + fb ^ 2 * wp ^ 2) / 2 + b * (Hs - bs * wH ^ 2) - b * fa * (ps + bs * fb * wp ^ 2) = (wH ^ 2 * (b - bs) ^ 2 + wp ^ 2 * (b * fa - bs * fb) ^ 2) / 2 := by
  ring

end BondDisorderInTheEModel
